import Mathlib

/-!
# Two ballasted bipolar fingers: base-voltage slope and a series coefficient for unequal current sharing

Two identical, thermally coupled bipolar transistor fingers share base and collector terminals. Each has emitter ballast resistance rb and, under equal sharing, carries current ii; base current is neglected. The collector voltage vv includes the ballast drop. With sink temperature t0 and rp the self plus mutual thermal resistance, the steady junction temperature is T = t0 + vv·rp·ii. The junction law is exponential, with saturation current ist·exp(−egs/(kq·T)): ist is a constant prefactor, egs the activation energy divided by the elementary charge, kq Boltzmann's constant divided by that charge.

The condition for steady unequal currents ii·(1±x) contains a series whose x²ⁿ coefficient is (y+μ)/(2n+1) − 1/(2n). Here y = t0/(vv·R₋·ii) and μ = rp/R₋ ≥ 1, with R₋ the self minus mutual thermal resistance. The series is considered for y ≥ 1.
-/

open Real

namespace TwoBallastedBipolarFingersBaseVoltage

/-- For positive current and parameters, the equal-sharing base voltage egs − kq·T·ln(ist/ii) + rb·ii, with self-heating T = t0 + vv·rp·ii, has derivative r + rb − f·vv·rp with respect to the finger current ii. Here r = kq·T/ii is the differential junction resistance and f = kq·ln(ist/ii) is the fall of the junction voltage per kelvin at fixed current. -/
theorem base_voltage_slope_along_equal_sharing (vv rb kq t0 ii ist rp egs : ℝ) (hvv : 0 < vv) (hrb : 0 < rb) (hkq : 0 < kq)
    (ht0 : 0 < t0) (hii : 0 < ii) (hist : 0 < ist) (hrp : 0 < rp) (hegs : 0 < egs) :
    deriv (fun ii ↦ egs - kq * (t0 + vv * rp * ii) * log (ist / ii) + rb * ii) ii = kq * (t0 + vv * rp * ii) / ii + rb - kq * log (ist / ii) * vv * rp := by
  have hder : HasDerivAt (fun ii ↦ egs - kq * (t0 + vv * rp * ii) * log (ist / ii) + rb * ii) _ ii :=
    ((((((hasDerivAt_id' _).const_mul (vv * rp)).const_add t0).const_mul kq).fun_mul (((hasDerivAt_const _ ist).fun_div (hasDerivAt_id' _) (by positivity)).log (by positivity))).const_sub egs).fun_add ((hasDerivAt_id' _).const_mul rb)
  rw [hder.deriv]
  field_simp
  ring

/-- For every real n > 0, the expression 2/(2n+1) − 1/(2n), which is the coefficient of the current-imbalance series at y + μ = 2, equals (2n−1)/(2n(2n+1)). -/
theorem imbalance_series_coefficient_at_y_plus_mu_two (n : ℝ) (hn : 0 < n) :
    2 / (2 * n + 1) - 1 / (2 * n) = (2 * n - 1) / (2 * n * (2 * n + 1)) := by
  field_simp
  ring

end TwoBallastedBipolarFingersBaseVoltage
